import Mathlib

/-!
# Polarisability of H₂ units: chain coupling and a transverse variational bound

Diatomic units of bond length R lie along the z axis with period a > R. Two units j periods apart, with point charges ∓q and ∓q′ on their atoms, interact with energy qq′[2/(ja) − 1/(ja+R) − 1/(ja−R)]. Atomic units are used. In the first theorem, ss is R and dd is ja − R, the distance between the two units' nearest atoms.

In the other theorems, nn electrons in a real, nondegenerate ground state Ψ₀ of the full Coulomb Hamiltonian (one unit or a finite chain) feel a uniform field of strength ff along x. There ss is the ground-state mean square ⟨X²⟩, where X sums the electrons' x coordinates. Hylleraas's principle with the trial correction −lam·XΨ₀, of amplitude lam, is taken to give the upper bound nn·lam²/2 − 2·ff·ss·lam on the second-order energy −α⊥·ff²/2, where α⊥ is the transverse polarisability.
-/

open Real

namespace PolarisabilityOfHUnitsChainCoupling

/-- The Coulomb terms between two units j periods apart combine as 2/(ja) − 1/(ja+R) − 1/(ja−R) = −2R²/(ja(j²a² − R²)), with ja = dd + ss and R = ss. -/
theorem inter_unit_coulomb_coupling_closed_form (dd ss : ℝ) (hdd : 0 < dd) (hss : 0 < ss)
    (hne : (dd + ss) * ((dd + ss) ^ 2 - ss ^ 2) ≠ 0) :
    2 / (dd + ss) - 1 / (dd + 2 * ss) - 1 / dd = (-2) * ss ^ 2 / ((dd + ss) * ((dd + ss) ^ 2 - ss ^ 2)) := by
  grind

/-- The derivative of the Hylleraas bound with respect to the trial amplitude lam vanishes at lam = 2·ff·ss/nn. -/
theorem hylleraas_bound_stationary_amplitude (ff ss nn : ℝ) (hff : 0 < ff) (hss : 0 < ss) (hnn : 0 < nn) :
    deriv (fun lam ↦ nn * lam ^ 2 / 2 - 2 * ff * ss * lam) (2 * ff * ss / nn) = 0 := by
  have hder : HasDerivAt (fun lam ↦ nn * lam ^ 2 / 2 - 2 * ff * ss * lam) _ (2 * ff * ss / nn) :=
    ((((hasDerivAt_id' _).fun_pow 2).const_mul nn).div_const 2).fun_sub ((hasDerivAt_id' _).const_mul (2 * ff * ss))
  rw [hder.deriv]
  grind

/-- At lam = 2·ff·ss/nn the Hylleraas bound equals −(4·ss²/nn)·ff²/2, which has the form of an induction energy with polarisability 4⟨X²⟩²/nn. -/
theorem hylleraas_bound_value_at_stationary_amplitude (ff ss nn : ℝ) (hff : 0 < ff) (hss : 0 < ss) (hnn : 0 < nn) :
    nn * (2 * ff * ss / nn) ^ 2 / 2 - 2 * ff * ss * (2 * ff * ss / nn) = (-(4 * ss ^ 2 / nn)) * ff ^ 2 / 2 := by
  field_simp
  ring

end PolarisabilityOfHUnitsChainCoupling
